import Mathlib

/-!
# The pseudoharmonic potential of a diatomic molecule: two algebraic steps

A diatomic molecule is modelled as two spinless point nuclei that move nonrelativistically, without an external field, and interact through the pseudoharmonic potential V(r) = Dₑ(r/r₀ − r₀/r)². In the first theorem, x is the distance r between the nuclei, rs is the equilibrium bond length r₀, ds is the energy Dₑ that sets the stiffness of the well (not a dissociation energy), and Vs is the potential energy V at the distance x.

The rotational energy of the molecule can be expanded in powers of l(l + 1), where l is the rotational quantum number; the centrifugal distortion term is proportional to [l(l + 1)]². In the second theorem, ll stands for l, taken there as any real number.
-/

open Real

namespace ThePseudoharmonicPotentialOfADiatomic

/-- For positive r, r₀ and Dₑ, the pseudoharmonic potential Dₑ(r/r₀ − r₀/r)² equals the sum of a harmonic term Dₑr²/r₀², an inverse-square term Dₑr₀²/r² and the constant −2Dₑ. -/
theorem pseudoharmonic_potential_expanded (x ds rs Vs : ℝ) (hx : 0 < x) (hds : 0 < ds) (hrs : 0 < rs)
    (eVs : Vs = ds * (x / rs - rs / x) ^ 2) :
    Vs = ds * x ^ 2 / rs ^ 2 + ds * rs ^ 2 / x ^ 2 - 2 * ds := by
  subst eVs
  field_simp
  ring

/-- When l increases by one, the factor [l(l + 1)]² of the centrifugal distortion term changes by 4(l + 1)³. -/
theorem centrifugal_distortion_factor_increment (ll : ℝ) :
    ((ll + 1) * (ll + 2)) ^ 2 - (ll * (ll + 1)) ^ 2 = 4 * (ll + 1) ^ 3 := by
  ring

end ThePseudoharmonicPotentialOfADiatomic
